import Mathlib

/-!
# Temperature sensitivity of precursor sticking and impingement flux in film growth

Precursor molecules from a gas with a Maxwell velocity distribution strike a film surface. Each is trapped with constant probability b0. A trapped molecule either reacts or desorbs intact, both irreversibly and to first order, with Arrhenius rate constants k_r and k_d and activation energies E_r and E_d. Ts is the surface temperature, C0 the ratio of the desorption prefactor to the reaction prefactor, and D0 = (E_r − E_d)/k_B, taken positive, with k_B the Boltzmann constant. Thus k_d/k_r = C0·exp(D0/Ts), and the probability that one impingement ends in reaction is b0/(1 + C0·exp(D0/Ts)).

M is the mass of a precursor molecule and q = k_B·T, with T the gas temperature. The impingement flux divided by the precursor partial pressure is 1/√(2πMq).
-/

open Real

namespace TemperatureSensitivityOfPrecursorStickingAnd

/-- The logarithmic derivative d ln s/d ln Ts of the reactive sticking probability s equals D0/Ts times the probability that a trapped molecule desorbs instead of reacting. -/
theorem sticking_probability_log_sensitivity_to_surface_temperature (b0 C0 D0 Ts : ℝ) (hb0 : 0 < b0) (hC0 : 0 < C0) (hD0 : 0 < D0) (hTs : 0 < Ts) :
    Ts * deriv (fun Ts ↦ log (b0 / (1 + C0 * exp (D0 / Ts)))) Ts = (1 - 1 / (1 + C0 * exp (D0 / Ts))) * D0 / Ts := by
  have hder : HasDerivAt (fun Ts ↦ log (b0 / (1 + C0 * exp (D0 / Ts)))) _ Ts :=
    ((hasDerivAt_const _ b0).fun_div ((((hasDerivAt_const _ D0).fun_div (hasDerivAt_id' _) (by positivity)).exp.const_mul C0).const_add 1) (by positivity)).log (by positivity)
  rw [hder.deriv]
  field_simp
  ring

/-- The impingement flux per unit partial pressure has the logarithmic derivative −1/2 with respect to ln q, where q is the thermal energy k_B·T of the gas. -/
theorem flux_per_pressure_log_sensitivity_to_thermal_energy (M q : ℝ) (hM : 0 < M) (hq : 0 < q) :
    q * deriv (fun q ↦ log (1 / √(2 * π * M * q))) q = (-1) / 2 := by
  have hder : HasDerivAt (fun q ↦ log (1 / √(2 * π * M * q))) _ q :=
    ((hasDerivAt_const _ 1).fun_div (((hasDerivAt_id' _).const_mul (2 * π * M)).sqrt (by positivity)) (by positivity)).log (by positivity)
  rw [hder.deriv]
  field_simp
  rw [Real.sq_sqrt (by positivity)]
  ring

end TemperatureSensitivityOfPrecursorStickingAnd
